import Mathlib

/-!
# Renewal current pulses: one-step and two-step hopping cycles

A stationary current consists of equal charge pulses separated by independent, identically distributed gaps. If ψ̃(p) is the Laplace transform of the gap density, the mean pulse rate after a given pulse has the transform ψ̃/(1 − ψ̃). The Fano factor is the variance of a gap divided by its squared mean.

Here a gap is one exponential waiting time of rate G1 (a Poisson process), or the sum of two independent ones with rates G1 and G2 (a two-step forward hopping cycle). A step of rate G contributes a factor G/(G + p) to ψ̃, 1/G to the mean gap and 1/G² to its variance. The Laplace variable p is real and positive, the rates are positive, and nu2 = G1·G2/(G1 + G2) is the mean pulse rate of the two-step cycle. The theorems are algebraic identities for the expressions these premises give.
-/

open Real

namespace RenewalCurrentPulsesOneStepAnd

/-- For the Poisson gap transform ψ̃ = G1/(G1 + p), the transform ψ̃/(1 − ψ̃) of the rate after a pulse equals G1/p. -/
theorem poisson_rate_after_pulse_transform (p G1 : ℝ) (hp : 0 < p) (hG1 : 0 < G1) (hne : 1 - G1 / (G1 + p) ≠ 0) :
    G1 / (G1 + p) / (1 - G1 / (G1 + p)) = G1 / p := by
  grind

/-- For the two-step cycle, the transform of the rate after a pulse minus the transform nu2/p of the mean rate equals −nu2/(p + G1 + G2). -/
theorem two_step_excess_rate_transform (p G1 G2 nu2 : ℝ) (hp : 0 < p) (hG1 : 0 < G1) (hG2 : 0 < G2)
    (hne : (G1 + p) * (G2 + p) - G1 * G2 ≠ 0) (enu2 : nu2 = G1 * G2 / (G1 + G2)) :
    G1 * G2 / ((G1 + p) * (G2 + p) - G1 * G2) - nu2 / p = (-nu2) / (p + G1 + G2) := by
  subst enu2
  field_simp
  ring

/-- For the two-step cycle, the gap variance 1/G1² + 1/G2² divided by the squared mean gap (1/G1 + 1/G2)², which is the Fano factor, equals (G1² + G2²)/(G1 + G2)². -/
theorem two_step_fano_factor (G1 G2 : ℝ) (hG1 : 0 < G1) (hG2 : 0 < G2) :
    (1 / G1 ^ 2 + 1 / G2 ^ 2) / (1 / G1 + 1 / G2) ^ 2 = (G1 ^ 2 + G2 ^ 2) / (G1 + G2) ^ 2 := by
  field_simp
  ring

end RenewalCurrentPulsesOneStepAnd
